import Mathlib

/-!
# Lattice matching and elastic strain in a coherent ternary alloy layer

A cubic alloy layer (host H, solutes A, B; for example Si, Ge, C) grows coherently on a rigid (001) substrate of H. It obeys Vegard's rule and linear elasticity, and its surface is load-free.

aH, aA, aB are the elements' lattice parameters; in the last theorem, however, aA is the layer's stress-free lattice parameter a. cA, cB (also xs, ys) are the site fractions of A, B. The misfit is (a−aH)/aH. Rs = (aH−aB)/(aA−aH) is the matching ratio, and bs = (aA−aH)/aH is the misfit per unit fraction of A. ddx, ddy are deviations of the fractions from the matched values xs, xs/Rs. p11, p12 are the stiffness constants C₁₁, C₁₂. Strains are measured from the stress-free alloy, tension positive: e1, e2 in the plane (common value ep), e3 along the growth direction. Ks = 2·p12/p11.
-/

open Real

namespace LatticeMatchingAndElasticStrainIn

/-- The composition-weighted mean of the three lattice parameters equals the host parameter plus, for each solute, its site fraction times the difference between its parameter and the host's. -/
theorem vegard_parameter_eq_host_plus_solute_shifts (aH aA aB cA cB : ℝ) (haH : 0 < aH) (haA : 0 < aA) (haB : 0 < aB) (hcA : 0 < cA)
    (hcB : 0 < cB) :
    (1 - cA - cB) * aH + cA * aA + cB * aB = aH + cA * (aA - aH) + cB * (aB - aH) := by
  ring

/-- When the fraction of A is cB·(aH − aB)/(aA − aH), the Vegard lattice parameter of the alloy equals that of the host. -/
theorem vegard_parameter_eq_host_at_matching_ratio (aH aA aB cB : ℝ) (haH : 0 < aH) (haA : 0 < aA) (haB : 0 < aB) (hcB : 0 < cB)
    (hne : aA - aH ≠ 0) :
    (1 - cB * (aH - aB) / (aA - aH) - cB) * aH + cB * (aH - aB) / (aA - aH) * aA + cB * aB = aH := by
  field_simp
  ring

/-- The misfit given by Vegard's rule equals (aA − aH)/aH times an effective fraction of A, namely xs minus the matching ratio times ys. -/
theorem misfit_proportional_to_effective_solute_fraction (aH aA aB xs ys : ℝ) (haH : 0 < aH) (haA : 0 < aA) (haB : 0 < aB) (hxs : 0 < xs)
    (hys : 0 < ys) (hne : aA - aH ≠ 0) :
    ((1 - xs - ys) * aH + xs * aA + ys * aB - aH) / aH = (aA - aH) / aH * (xs - (aH - aB) / (aA - aH) * ys) := by
  field_simp
  ring

/-- The normal stress along the growth direction, the derivative of the shear-free cubic elastic energy density with respect to e3, equals p11·e3 + p12·(e1 + e2). -/
theorem normal_stress_from_cubic_energy_density (p11 p12 e1 e2 e3 : ℝ) (hp11 : 0 < p11) (hp12 : 0 < p12) :
    deriv (fun e3 ↦ p11 * (e1 ^ 2 + e2 ^ 2 + e3 ^ 2) / 2 + p12 * (e1 * e2 + e2 * e3 + e3 * e1)) e3 = p11 * e3 + p12 * (e1 + e2) := by
  have hder : HasDerivAt (fun e3 ↦ p11 * (e1 ^ 2 + e2 ^ 2 + e3 ^ 2) / 2 + p12 * (e1 * e2 + e2 * e3 + e3 * e1)) _ e3 :=
    (((((hasDerivAt_id' _).fun_pow 2).const_add (e1 ^ 2 + e2 ^ 2)).const_mul p11).div_const 2).fun_add (((((hasDerivAt_id' _).const_mul e2).const_add (e1 * e2)).fun_add ((hasDerivAt_id' _).mul_const e1)).const_mul p12)
  rw [hder.deriv]
  ring

/-- With both in-plane strains equal to ep and the strain along the growth direction at its free-surface value −(2·p12/p11)·ep, the elastic energy density is the biaxial modulus p11 + p12 − 2·p12²/p11 times ep². -/
theorem energy_density_eq_biaxial_modulus_mul_strain_sq (p11 p12 ep : ℝ) (hp11 : 0 < p11) (hp12 : 0 < p12) :
    p11 * (2 * ep ^ 2 + ((-2) * p12 / p11 * ep) ^ 2) / 2 + p12 * (ep ^ 2 + 2 * ep * ((-2) * p12 / p11 * ep)) = (p11 + p12 - 2 * p12 ^ 2 / p11) * ep ^ 2 := by
  field_simp
  ring

/-- For fractions xs + ddx of A and xs/Rs + ddy of B, the misfit equals bs·xs times the relative error in the fraction of A minus the relative error in the fraction of B. -/
theorem misfit_from_relative_composition_errors (xs Rs bs ddx ddy : ℝ) (hxs : 0 < xs) (hRs : 0 < Rs) (hbs : 0 < bs) :
    bs * (xs + ddx - Rs * (xs / Rs + ddy)) = bs * xs * (ddx / xs - ddy / (xs / Rs)) := by
  field_simp
  ring

/-- For a layer of stress-free lattice parameter aA, strained along the growth direction by −Ks times the in-plane strain (aH − aA)/aA, the cell edge along that direction minus the substrate parameter equals (1 + Ks)·(aA − aH). -/
theorem perpendicular_parameter_excess_over_substrate (aH aA Ks : ℝ) (haH : 0 < aH) (haA : 0 < aA) (hKs : 0 < Ks) :
    aA * (1 - Ks * (aH - aA) / aA) - aH = (1 + Ks) * (aA - aH) := by
  field_simp
  ring

end LatticeMatchingAndElasticStrainIn
